import Mathlib

/-!
# Electrosorption valency and dipole moment of adsorbed ions

Ions adsorb from an electrolyte on a metal electrode. G is the number of adsorbed ions per area, z their charge number in solution, q the elementary charge and e0 the vacuum permittivity. The external circuit supplies the charge s per area to the metal. C1 and C2 are the capacities per area of the inner layer and the diffuse layer. m is the change in the dipole moment of the neutral interface per adsorbed ion, positive when the positive end points towards the solution.

The premise is a linear law: the electrode potential, counted from the potential of zero charge without adsorbed ions, is (s + z·q·G)·(1/C1 + 1/C2) − m·G/e0. slope is the derivative of s with respect to G at fixed potential, and −slope/q is the electrosorption valency.

For charge readings, x is a coverage in ions per area, and p and r are the coefficients of the parabola s = p·x + r·x².
-/

open Real

namespace ElectrosorptionValencyAndDipoleMomentOf

/-- If the circuit supplies the charge −z·q per adsorbed ion, the linear law gives a potential shift of −m·G/e0, the dipole term alone. -/
theorem potential_shift_when_metal_balances_ion_charge (G C1 C2 q e0 z m : ℝ) (hG : 0 < G) (hC1 : 0 < C1) (hC2 : 0 < C2) (hq : 0 < q)
    (he0 : 0 < e0) :
    ((-z) * q * G + z * q * G) * (1 / C1 + 1 / C2) - m * G / e0 = (-m) * G / e0 := by
  ring

/-- Under the linear law, the electrosorption valency is z − C·m/(q·e0), where C = C1·C2/(C1 + C2) is the series capacity of the inner and diffuse layers. -/
theorem electrosorption_valency_from_dipole_moment (G C1 C2 q e0 s z m slope : ℝ) (hG : 0 < G) (hC1 : 0 < C1) (hC2 : 0 < C2) (hq : 0 < q)
    (he0 : 0 < e0)
    (hne : deriv (fun s ↦ (s + z * q * G) * (1 / C1 + 1 / C2) - m * G / e0) s ≠ 0)
    (eslope : slope = (-deriv (fun G ↦ (s + z * q * G) * (1 / C1 + 1 / C2) - m * G / e0) G) / deriv (fun s ↦ (s + z * q * G) * (1 / C1 + 1 / C2) - m * G / e0) s) :
    (-slope) / q = z - C1 * C2 / (C1 + C2) * m / (q * e0) := by
  subst eslope
  have hder1 : HasDerivAt (fun G ↦ (s + z * q * G) * (1 / C1 + 1 / C2) - m * G / e0) _ G :=
    ((((hasDerivAt_id' _).const_mul (z * q)).const_add s).mul_const (1 / C1 + 1 / C2)).fun_sub (((hasDerivAt_id' _).const_mul m).div_const e0)
  have hder2 : HasDerivAt (fun s ↦ (s + z * q * G) * (1 / C1 + 1 / C2) - m * G / e0) _ s :=
    (((hasDerivAt_id' _).add_const (z * q * G)).mul_const (1 / C1 + 1 / C2)).sub_const (m * G / e0)
  rw [hder1.deriv, hder2.deriv]
  field_simp
  ring

/-- For a parabola with positive p and r, four times the charge at coverage x minus the charge at coverage 2x, divided by 2x, equals the initial slope p. -/
theorem initial_slope_from_two_charge_readings (x p r : ℝ) (hx : 0 < x) (hp : 0 < p) (hr : 0 < r) :
    (4 * (p * x + r * x ^ 2) - (p * 2 * x + r * (2 * x) ^ 2)) / (2 * x) = p := by
  field_simp
  ring

end ElectrosorptionValencyAndDipoleMomentOf
